import Mathlib

/-!
# Kinks in oxyhydroxide volatility at the boundaries between oxide phases

At fixed temperature, pure hydrogen-free oxides MOₓ equilibrate with an ideal gas of O₂, H₂, H₂O and the oxyhydroxide MO_qq(OH)_hh; rt = RT and xv = qq + hh/2. Solids i, s, k have O/M ratios xa, xs = xa+da, xk = xa+da+db; xa, da, db, qq, hh, rt are positive. The standard Gibbs energies of formation are gi, gs, gk (solids, per mole of metal), gv (oxyhydroxide) and gw (steam). The logarithmic pressures ln(p/p°) are lam for O₂, w for steam, eta for H₂, and yi, ys, yk for the oxyhydroxide over each solid, stable or not. AA is a solid-independent term of yi. lik is the value of lam where i and k coexist. dels is the Gibbs energy of splitting s into i and k with metal fractions 1−th and th, where th = (xs−xa)/(xk−xa).
-/

open Real

namespace KinksInOxyhydroxideVolatilityAtThe

/-- The line yi, of slope (xv − xa)/2 in lam, satisfies the balance of chemical potentials for forming one oxyhydroxide molecule from solid i, hh/2 H₂O and (xv − xa)/2 O₂. -/
theorem pressure_line_satisfies_equilibrium_condition (lam w gi gv gw xa hh qq rt xv yi : ℝ) (hxa : 0 < xa) (hhh : 0 < hh) (hqq : 0 < qq)
    (hrt : 0 < rt) (exv : xv = qq + hh / 2)
    (eyi : yi = (-(gv - gi - hh / 2 * gw)) / rt + hh / 2 * w + (xv - xa) / 2 * lam) :
    gv + rt * yi = gi + hh / 2 * (gw + rt * w) + (xv - xa) / 2 * rt * lam := by
  subst eyi exv
  field_simp
  ring

/-- The logarithmic pressure yi is the sum of AA + xv·lam/2, which contains no property of the solid, and gi/rt − xa·lam/2, which contains no property of the oxyhydroxide or of steam. -/
theorem log_pressure_splits_into_common_and_solid_terms (lam w gi gv gw xa hh qq rt AA xv yi : ℝ) (hxa : 0 < xa) (hhh : 0 < hh) (hqq : 0 < qq)
    (hrt : 0 < rt) (eAA : AA = hh / 2 * w - (gv - hh / 2 * gw) / rt) (exv : xv = qq + hh / 2)
    (eyi : yi = (-(gv - gi - hh / 2 * gw)) / rt + hh / 2 * w + (xv - xa) / 2 * lam) :
    yi = AA + xv * lam / 2 + gi / rt - xa * lam / 2 := by
  subst eyi exv eAA
  ring

/-- At lam = lik, the logarithmic oxyhydroxide pressures over solids k and i are equal. -/
theorem pressures_over_two_solids_agree_at_coexistence (w gi gk gv gw xa da db hh qq rt xk lik : ℝ) (hxa : 0 < xa) (hda : 0 < da) (hdb : 0 < db)
    (hhh : 0 < hh) (hqq : 0 < qq) (hrt : 0 < rt) (hne : rt * (xk - xa) ≠ 0)
    (exk : xk = xa + da + db) (elik : lik = 2 * (gk - gi) / (rt * (xk - xa))) :
    (-(gv - gk - hh / 2 * gw)) / rt + hh / 2 * w + (qq + hh / 2 - (xa + da + db)) / 2 * lik = (-(gv - gi - hh / 2 * gw)) / rt + hh / 2 * w + (qq + hh / 2 - xa) / 2 * lik := by
  subst elik exk
  grind

/-- The difference yk − yi equals −(xk − xa)/2 times lam − lik. -/
theorem log_pressure_difference_linear_in_distance_from_crossing (lam w gi gk gv gw xa da db hh qq rt xk lik xv yi yk : ℝ) (hxa : 0 < xa) (hda : 0 < da)
    (hdb : 0 < db) (hhh : 0 < hh) (hqq : 0 < qq) (hrt : 0 < rt) (hne : rt * (xk - xa) ≠ 0)
    (exk : xk = xa + da + db) (elik : lik = 2 * (gk - gi) / (rt * (xk - xa)))
    (exv : xv = qq + hh / 2)
    (eyi : yi = (-(gv - gi - hh / 2 * gw)) / rt + hh / 2 * w + (xv - xa) / 2 * lam)
    (eyk : yk = (-(gv - gk - hh / 2 * gw)) / rt + hh / 2 * w + (xv - xk) / 2 * lam) :
    yk - yi = (-(xk - xa)) / 2 * (lam - lik) := by
  subst eyk eyi exv elik exk
  grind

/-- At fixed steam pressure, the slope of the logarithmic oxyhydroxide pressure with respect to lam is lower over solid k than over solid i by (xk − xa)/2, half the increase in O/M ratio. -/
theorem slope_drops_by_half_the_rise_in_oxygen_ratio (lam w gi gk gv gw xa da db hh qq rt xk : ℝ) (hxa : 0 < xa) (hda : 0 < da) (hdb : 0 < db)
    (hhh : 0 < hh) (hqq : 0 < qq) (hrt : 0 < rt) (exk : xk = xa + da + db) :
    deriv (fun lam ↦ (-(gv - gk - hh / 2 * gw)) / rt + hh / 2 * w + (qq + hh / 2 - (xa + da + db)) / 2 * lam) lam - deriv (fun lam ↦ (-(gv - gi - hh / 2 * gw)) / rt + hh / 2 * w + (qq + hh / 2 - xa) / 2 * lam) lam = (-(xk - xa)) / 2 := by
  subst exk
  have hder1 : HasDerivAt (fun lam ↦ (-(gv - gk - hh / 2 * gw)) / rt + hh / 2 * w + (qq + hh / 2 - (xa + da + db)) / 2 * lam) _ lam :=
    ((hasDerivAt_id' _).const_mul ((qq + hh / 2 - (xa + da + db)) / 2)).const_add ((-(gv - gk - hh / 2 * gw)) / rt + hh / 2 * w)
  have hder2 : HasDerivAt (fun lam ↦ (-(gv - gi - hh / 2 * gw)) / rt + hh / 2 * w + (qq + hh / 2 - xa) / 2 * lam) _ lam :=
    ((hasDerivAt_id' _).const_mul ((qq + hh / 2 - xa) / 2)).const_add ((-(gv - gi - hh / 2 * gw)) / rt + hh / 2 * w)
  rw [hder1.deriv, hder2.deriv]
  ring

/-- At every lam, the weighted mean (1 − th)·yi + th·yk minus the line ys of the intermediate oxide equals dels/rt. -/
theorem weighted_mean_exceeds_intermediate_line_by_splitting_energy (lam w gi gk gs gv gw xa da db hh qq rt xk xs th dels xv yi yk ys : ℝ) (hxa : 0 < xa)
    (hda : 0 < da) (hdb : 0 < db) (hhh : 0 < hh) (hqq : 0 < qq) (hrt : 0 < rt)
    (hne : xk - xa ≠ 0) (exk : xk = xa + da + db) (exs : xs = xa + da)
    (eth : th = (xs - xa) / (xk - xa)) (edels : dels = (1 - th) * gi + th * gk - gs)
    (exv : xv = qq + hh / 2)
    (eyi : yi = (-(gv - gi - hh / 2 * gw)) / rt + hh / 2 * w + (xv - xa) / 2 * lam)
    (eyk : yk = (-(gv - gk - hh / 2 * gw)) / rt + hh / 2 * w + (xv - xk) / 2 * lam)
    (eys : ys = (-(gv - gs - hh / 2 * gw)) / rt + hh / 2 * w + (xv - xs) / 2 * lam) :
    (1 - th) * yi + th * yk - ys = dels / rt := by
  subst eys eyk eyi exv edels eth exs exk
  field_simp
  ring

/-- At lam = lik, the logarithmic oxyhydroxide pressure over solid i minus that over the intermediate oxide s equals dels/rt. -/
theorem gap_to_intermediate_line_at_crossing (w gi gk gs gv gw xa da db hh qq rt xk xs th dels lik : ℝ) (hxa : 0 < xa) (hda : 0 < da)
    (hdb : 0 < db) (hhh : 0 < hh) (hqq : 0 < qq) (hrt : 0 < rt) (hne : xk - xa ≠ 0)
    (hne1 : rt * (xk - xa) ≠ 0) (exk : xk = xa + da + db) (exs : xs = xa + da)
    (eth : th = (xs - xa) / (xk - xa)) (edels : dels = (1 - th) * gi + th * gk - gs)
    (elik : lik = 2 * (gk - gi) / (rt * (xk - xa))) :
    (-(gv - gi - hh / 2 * gw)) / rt + hh / 2 * w + (qq + hh / 2 - xa) / 2 * lik - ((-(gv - gs - hh / 2 * gw)) / rt + hh / 2 * w + (qq + hh / 2 - (xa + da)) / 2 * lik) = dels / rt := by
  subst elik edels eth exs exk
  field_simp
  ring

/-- At fixed steam pressure, the logarithmic oxyhydroxide pressure over solid i minus that over solid s has the derivative (xs − xa)/2 with respect to lam. -/
theorem slope_of_gap_to_intermediate_line (lam w gi gs gv gw xa da hh qq rt xs : ℝ) (hxa : 0 < xa) (hda : 0 < da) (hhh : 0 < hh)
    (hqq : 0 < qq) (hrt : 0 < rt) (exs : xs = xa + da) :
    deriv (fun lam ↦ (-(gv - gi - hh / 2 * gw)) / rt + hh / 2 * w + (qq + hh / 2 - xa) / 2 * lam - ((-(gv - gs - hh / 2 * gw)) / rt + hh / 2 * w + (qq + hh / 2 - (xa + da)) / 2 * lam)) lam = (xs - xa) / 2 := by
  subst exs
  have hder : HasDerivAt (fun lam ↦ (-(gv - gi - hh / 2 * gw)) / rt + hh / 2 * w + (qq + hh / 2 - xa) / 2 * lam - ((-(gv - gs - hh / 2 * gw)) / rt + hh / 2 * w + (qq + hh / 2 - (xa + da)) / 2 * lam)) _ lam :=
    (((hasDerivAt_id' _).const_mul ((qq + hh / 2 - xa) / 2)).const_add ((-(gv - gi - hh / 2 * gw)) / rt + hh / 2 * w)).fun_sub (((hasDerivAt_id' _).const_mul ((qq + hh / 2 - (xa + da)) / 2)).const_add ((-(gv - gs - hh / 2 * gw)) / rt + hh / 2 * w))
  rw [hder.deriv]
  ring

/-- The value of lam at which the lines of solids i and s cross, 2(gs − gi)/(rt·(xs − xa)), equals lik − 2·dels/(rt·(xs − xa)). -/
theorem crossing_of_intermediate_with_lower_oxide (gi gk gs xa da db rt xk xs th dels lik : ℝ) (hxa : 0 < xa) (hda : 0 < da) (hdb : 0 < db)
    (hrt : 0 < rt) (hne : xk - xa ≠ 0) (hne1 : rt * (xk - xa) ≠ 0)
    (hne2 : rt * (xs - xa) ≠ 0) (exk : xk = xa + da + db) (exs : xs = xa + da)
    (eth : th = (xs - xa) / (xk - xa)) (edels : dels = (1 - th) * gi + th * gk - gs)
    (elik : lik = 2 * (gk - gi) / (rt * (xk - xa))) :
    2 * (gs - gi) / (rt * (xs - xa)) = lik - 2 * dels / (rt * (xs - xa)) := by
  subst elik edels eth exs exk
  grind

/-- The value of lam at which the lines of solids s and k cross, 2(gk − gs)/(rt·(xk − xs)), equals lik + 2·dels/(rt·(xk − xs)). -/
theorem crossing_of_intermediate_with_higher_oxide (gi gk gs xa da db rt xk xs th dels lik : ℝ) (hxa : 0 < xa) (hda : 0 < da) (hdb : 0 < db)
    (hrt : 0 < rt) (hne : xk - xa ≠ 0) (hne1 : rt * (xk - xa) ≠ 0)
    (hne2 : rt * (xk - xs) ≠ 0) (exk : xk = xa + da + db) (exs : xs = xa + da)
    (eth : th = (xs - xa) / (xk - xa)) (edels : dels = (1 - th) * gi + th * gk - gs)
    (elik : lik = 2 * (gk - gi) / (rt * (xk - xa))) :
    2 * (gk - gs) / (rt * (xk - xs)) = lik + 2 * dels / (rt * (xk - xs)) := by
  subst elik edels eth exs exk
  grind

/-- At fixed steam pressure, with lam = 2(w + gw/rt − eta) from the water equilibrium, the logarithmic oxyhydroxide pressure over solid i has the derivative xa − xv with respect to eta. -/
theorem slope_against_hydrogen_at_fixed_steam_pressure (w gi gv gw eta xa hh qq rt xv : ℝ) (hxa : 0 < xa) (hhh : 0 < hh) (hqq : 0 < qq)
    (hrt : 0 < rt) (exv : xv = qq + hh / 2) :
    deriv (fun eta ↦ (-(gv - gi - hh / 2 * gw)) / rt + hh / 2 * w + (qq + hh / 2 - xa) / 2 * (2 * (w + gw / rt - eta))) eta = xa - xv := by
  subst exv
  have hder : HasDerivAt (fun eta ↦ (-(gv - gi - hh / 2 * gw)) / rt + hh / 2 * w + (qq + hh / 2 - xa) / 2 * (2 * (w + gw / rt - eta))) _ eta :=
    ((((hasDerivAt_id' _).const_sub (w + gw / rt)).const_mul 2).const_mul ((qq + hh / 2 - xa) / 2)).const_add ((-(gv - gi - hh / 2 * gw)) / rt + hh / 2 * w)
  rw [hder.deriv]
  ring

/-- At fixed hydrogen pressure, with w = eta − gw/rt + lam/2 from the water equilibrium, the logarithmic oxyhydroxide pressure over solid i has the derivative (xv − xa)/2 + hh/4 with respect to lam. -/
theorem slope_against_oxygen_at_fixed_hydrogen_pressure (lam gi gv gw eta xa hh qq rt xv : ℝ) (hxa : 0 < xa) (hhh : 0 < hh) (hqq : 0 < qq)
    (hrt : 0 < rt) (exv : xv = qq + hh / 2) :
    deriv (fun lam ↦ (-(gv - gi - hh / 2 * gw)) / rt + hh / 2 * (eta - gw / rt + lam / 2) + (qq + hh / 2 - xa) / 2 * lam) lam = (xv - xa) / 2 + hh / 4 := by
  subst exv
  have hder : HasDerivAt (fun lam ↦ (-(gv - gi - hh / 2 * gw)) / rt + hh / 2 * (eta - gw / rt + lam / 2) + (qq + hh / 2 - xa) / 2 * lam) _ lam :=
    (((((hasDerivAt_id' _).div_const 2).const_add (eta - gw / rt)).const_mul (hh / 2)).const_add ((-(gv - gi - hh / 2 * gw)) / rt)).fun_add ((hasDerivAt_id' _).const_mul ((qq + hh / 2 - xa) / 2))
  rw [hder.deriv]
  ring

end KinksInOxyhydroxideVolatilityAtThe
